import Mathlib

/-!
# Galvanic coupling of two metal films under a thin electrolyte

Two wide metal films, an anode at y < 0 and a cathode at y > 0, are in electrical contact and meet at y = 0 under a thin electrolyte layer in a steady state. The metals have no resistance of their own, the liquid is ohmic with a potential uniform across its thickness, and each film has a linear polarisation law. g is the liquid's conductivity times its thickness, P and Q are the polarisation resistances of anode and cathode referred to unit area, and D is the cathode's corrosion potential minus the anode's. The electrode potential (metal minus liquid) is measured from the anode's corrosion potential.

On the anode metal, at overpotential η, dissolution varies as exp(η/b1) and the reduction reaction as exp(−η/b2), with equal rates at η = 0. Their currents are taken to first order in η.
-/

open Real

namespace GalvanicCouplingOfTwoMetalFilms

/-- The electrode potential profiles of the anode side and the cathode side have the same slope at the junction. -/
theorem electrode_potential_slopes_match_at_junction (g P Q D : ℝ) (hg : 0 < g) (hP : 0 < P) (hQ : 0 < Q) (hD : 0 < D) :
    deriv (fun y ↦ D * √(g * P) / (√(g * P) + √(g * Q)) * exp (y / √(g * P))) 0 = deriv (fun y ↦ D - D * √(g * Q) / (√(g * P) + √(g * Q)) * exp ((-y) / √(g * Q))) 0 := by
  have hder1 : HasDerivAt (fun y ↦ D * √(g * P) / (√(g * P) + √(g * Q)) * exp (y / √(g * P))) _ 0 :=
    ((hasDerivAt_id' _).div_const (√(g * P))).exp.const_mul (D * √(g * P) / (√(g * P) + √(g * Q)))
  have hder2 : HasDerivAt (fun y ↦ D - D * √(g * Q) / (√(g * P) + √(g * Q)) * exp ((-y) / √(g * Q))) _ 0 :=
    (((hasDerivAt_id' _).fun_neg.div_const (√(g * Q))).exp.const_mul (D * √(g * Q) / (√(g * P) + √(g * Q)))).const_sub D
  rw [hder1.deriv, hder2.deriv]
  field_simp
  ring

/-- The share of the anode's net current density that comes from increased dissolution, (1/b1)/(1/b1 + 1/b2), equals b2/(b1 + b2). -/
theorem dissolution_share_of_net_anodic_current (b1 b2 : ℝ) (hb1 : 0 < b1) (hb2 : 0 < b2) :
    1 / b1 / (1 / b1 + 1 / b2) = b2 / (b1 + b2) := by
  field_simp
  ring

end GalvanicCouplingOfTwoMetalFilms
